import Mathlib

/-!
# Admittance of a leaky gate over a resistive channel: grounded versus disconnected drain

A gate of length l and width w covers a channel of sheet resistance r, with source at x = 0 and drain at x = l, both grounded. The gate couples to the channel through an admittance per area y (leakage plus capacitance). The gate-to-channel voltage per unit gate signal, u(x), obeys u″ = gam²·u with gam = √(r·y). The channel potential is 1 − u, and the current per width along +x is u′/r. The correct profile is u = cosh(gam·(x − l/2))/cosh(gam·l/2). The wrong profile, u = cosh(gam·(l − x))/cosh(gam·l), assumes that no current reaches the drain. Further, kap = (l/2)·√(r·y), and Ym is the correct gate admittance, the ideal value w·l·y times tanh(kap)/kap. The theorems take y and gam real and positive, as at zero frequency, where y is the leakage conductance per area.
-/

open Real

namespace AdmittanceOfALeakyGateOver

/-- In the wrong profile, the gate-to-channel voltage at the source equals the full gate signal. -/
theorem wrong_profile_eq_one_at_source (l gam : ℝ) (hl : 0 < l) (hgam : 0 < gam) :
    cosh (gam * (l - 0)) / cosh (gam * l) = 1 := by
  field_simp
  ring

/-- The wrong profile has zero slope at the drain, so it carries no channel current there. -/
theorem wrong_profile_slope_zero_at_drain (l gam : ℝ) (hl : 0 < l) (hgam : 0 < gam) :
    deriv (fun x ↦ cosh (gam * (l - x)) / cosh (gam * l)) l = 0 := by
  have hder : HasDerivAt (fun x ↦ cosh (gam * (l - x)) / cosh (gam * l)) _ l :=
    (((hasDerivAt_id' _).const_sub l).const_mul gam).cosh.div_const (cosh (gam * l))
  rw [hder.deriv]
  norm_num

/-- The wrong profile puts the drain end of the channel at the potential 1 − 1/cosh(gam·l) per unit gate signal. -/
theorem wrong_profile_channel_potential_at_drain (l gam : ℝ) (hl : 0 < l) (hgam : 0 < gam) :
    1 - cosh (gam * (l - l)) / cosh (gam * l) = 1 - 1 / cosh (gam * l) := by
  norm_num

/-- In the correct profile, the gate-to-channel voltage at the source equals the full gate signal, as a grounded source requires. -/
theorem correct_profile_eq_one_at_source (l gam : ℝ) (hl : 0 < l) (hgam : 0 < gam) :
    cosh (gam * (0 - l / 2)) / cosh (gam * l / 2) = 1 := by
  simp only [Real.sinh_eq, Real.cosh_eq, Real.tanh_eq_sinh_div_cosh]
  field_simp
  ring

/-- In the correct profile, the gate-to-channel voltage at the drain equals the full gate signal, as a grounded drain requires. -/
theorem correct_profile_eq_one_at_drain (l gam : ℝ) (hl : 0 < l) (hgam : 0 < gam) :
    cosh (gam * (l - l / 2)) / cosh (gam * l / 2) = 1 := by
  field_simp
  ring

/-- The correct profile has zero slope at x = l/2, so the channel current vanishes at the middle of the gate. -/
theorem correct_profile_slope_zero_at_midpoint (l gam : ℝ) (hl : 0 < l) (hgam : 0 < gam) :
    deriv (fun x ↦ cosh (gam * (x - l / 2)) / cosh (gam * l / 2)) (l / 2) = 0 := by
  have hder : HasDerivAt (fun x ↦ cosh (gam * (x - l / 2)) / cosh (gam * l / 2)) _ (l / 2) :=
    (((hasDerivAt_id' _).sub_const (l / 2)).const_mul gam).cosh.div_const (cosh (gam * l / 2))
  rw [hder.deriv]
  norm_num

/-- For the correct profile, the current into the drain per unit gate signal, w·u′(l)/r, equals w·gam·tanh(gam·l/2)/r. -/
theorem correct_profile_drain_current (l gam r w : ℝ) (hl : 0 < l) (hgam : 0 < gam) (hr : 0 < r) (hw : 0 < w) :
    w * deriv (fun x ↦ cosh (gam * (x - l / 2)) / cosh (gam * l / 2)) l / r = w * gam * tanh (gam * l / 2) / r := by
  have hder : HasDerivAt (fun x ↦ cosh (gam * (x - l / 2)) / cosh (gam * l / 2)) _ l :=
    (((hasDerivAt_id' _).sub_const (l / 2)).const_mul gam).cosh.div_const (cosh (gam * l / 2))
  rw [hder.deriv]
  simp only [Real.sinh_eq, Real.cosh_eq, Real.tanh_eq_sinh_div_cosh]
  field_simp
  ring

/-- For the correct profile, the currents into drain and source per unit gate signal, w·u′(l)/r and −w·u′(0)/r, add up to the gate admittance Ym = w·l·(gam²/r)·tanh(gam·l/2)/(gam·l/2). -/
theorem contact_currents_sum_to_gate_admittance (l gam r w Ym : ℝ) (hl : 0 < l) (hgam : 0 < gam) (hr : 0 < r) (hw : 0 < w)
    (eYm : Ym = w * l * (gam ^ 2 / r) * tanh (gam * l / 2) / (gam * l / 2)) :
    w * (deriv (fun x ↦ cosh (gam * (x - l / 2)) / cosh (gam * l / 2)) l - deriv (fun x ↦ cosh (gam * (x - l / 2)) / cosh (gam * l / 2)) 0) / r = Ym := by
  subst eYm
  have hder1 : HasDerivAt (fun x ↦ cosh (gam * (x - l / 2)) / cosh (gam * l / 2)) _ l :=
    (((hasDerivAt_id' _).sub_const (l / 2)).const_mul gam).cosh.div_const (cosh (gam * l / 2))
  have hder2 : HasDerivAt (fun x ↦ cosh (gam * (x - l / 2)) / cosh (gam * l / 2)) _ 0 :=
    (((hasDerivAt_id' _).sub_const (l / 2)).const_mul gam).cosh.div_const (cosh (gam * l / 2))
  rw [hder1.deriv, hder2.deriv]
  simp only [Real.sinh_eq, Real.cosh_eq, Real.tanh_eq_sinh_div_cosh]
  field_simp
  ring

/-- The term 2·kap²/3 equals r·y·l²/6. With y the leakage conductance per area, these are two forms of the leading term of the fractional capacitance loss at low frequency. -/
theorem capacitance_loss_term_in_channel_parameters (l r y kap : ℝ) (hl : 0 < l) (hr : 0 < r) (hy : 0 < y) (ekap : kap = l / 2 * √(r * y)) :
    2 * kap ^ 2 / 3 = r * y * l ^ 2 / 6 := by
  subst ekap
  field_simp
  rw [Real.sq_sqrt (by positivity)]
  ring

/-- The wrong ratio of gate admittance to its ideal value, tanh(l·√(r·y))/(l·√(r·y)), evaluated with r/4 in place of r, equals the correct ratio tanh(kap)/kap at sheet resistance r. -/
theorem wrong_factor_at_quarter_resistance_eq_correct_factor (l r y kap : ℝ) (hl : 0 < l) (hr : 0 < r) (hy : 0 < y) (ekap : kap = l / 2 * √(r * y)) :
    tanh (l * √(r * y / 4)) / (l * √(r * y / 4)) = tanh kap / kap := by
  subst ekap
  simp
  ring

end AdmittanceOfALeakyGateOver
